import Mathlib

/-!
# Sensitivity of hole mobility and gap offset to the measured leakage currents

Holes drift with constant mobility μ through a trap-free GaN sheet of zero thickness under silicon dioxide, between two coplanar contacts. The space-charge-limited current per width is taken as j = ep·μ·v²/(π·L²), where v is the voltage and ep is the sum of the absolute permittivities of oxide and GaN. The true gap L is the drawn gap plus an offset δ common to all devices.

Two devices carry currents per width p1 and p2. The first has drawn gap a, and w > 0 is the second drawn gap minus the first. With z1 = v/√p1 and z2 = v/√p2, assumed distinct, the inferred mobility is ms = π·w²/(ep·(z2 − z1)²) and the inferred offset is δ = w·z1/(z2 − z1) − a. The theorems differentiate these two formulas with respect to one current, holding the other fixed, and give coefficients of first-order error propagation.
-/

open Real

namespace SensitivityOfHoleMobilityAndGap

/-- The relative change of the inferred mobility per relative change of the second current, (p2/ms)·∂ms/∂p2, equals z2/(z2 − z1). -/
theorem mobility_relative_sensitivity_to_second_current (p1 p2 ep v w z1 z2 ms : ℝ) (hp1 : 0 < p1) (hp2 : 0 < p2) (hep : 0 < ep) (hv : 0 < v)
    (hw : 0 < w) (hne : ep * (z2 - z1) ^ 2 ≠ 0) (hne1 : ms ≠ 0)
    (hne2 : ep * (v / √p2 - v / √p1) ^ 2 ≠ 0) (hne3 : z2 - z1 ≠ 0) (ez1 : z1 = v / √p1)
    (ez2 : z2 = v / √p2) (ems : ms = π * w ^ 2 / (ep * (z2 - z1) ^ 2)) :
    p2 * deriv (fun p2 ↦ π * w ^ 2 / (ep * (v / √p2 - v / √p1) ^ 2)) p2 / ms = z2 / (z2 - z1) := by
  subst ems ez2 ez1
  have hder : HasDerivAt (fun p2 ↦ π * w ^ 2 / (ep * (v / √p2 - v / √p1) ^ 2)) _ p2 :=
    (hasDerivAt_const _ (π * w ^ 2)).fun_div (((((hasDerivAt_const _ v).fun_div ((hasDerivAt_id' _).sqrt (by positivity)) (by positivity)).sub_const (v / √p1)).fun_pow 2).const_mul ep) hne2
  rw [hder.deriv]
  grind

/-- The change of the inferred gap offset per relative change of the first current, p1·∂δ/∂p1, equals −w·z1·z2/(2·(z2 − z1)²). -/
theorem gap_offset_sensitivity_to_first_current (p1 p2 v w a z1 z2 : ℝ) (hp1 : 0 < p1) (hp2 : 0 < p2) (hv : 0 < v) (hw : 0 < w)
    (ha : 0 < a) (hne : v / √p2 - v / √p1 ≠ 0) (hne1 : 2 * (z2 - z1) ^ 2 ≠ 0)
    (ez1 : z1 = v / √p1) (ez2 : z2 = v / √p2) :
    p1 * deriv (fun p1 ↦ w * (v / √p1) / (v / √p2 - v / √p1) - a) p1 = (-w) * z1 * z2 / (2 * (z2 - z1) ^ 2) := by
  subst ez2 ez1
  have hder : HasDerivAt (fun p1 ↦ w * (v / √p1) / (v / √p2 - v / √p1) - a) _ p1 :=
    ((((hasDerivAt_const _ v).fun_div ((hasDerivAt_id' _).sqrt (by positivity)) (by positivity)).const_mul w).fun_div (((hasDerivAt_const _ v).fun_div ((hasDerivAt_id' _).sqrt (by positivity)) (by positivity)).const_sub (v / √p2)) hne).sub_const a
  rw [hder.deriv]
  grind

/-- The change of the inferred gap offset per relative change of the second current, p2·∂δ/∂p2, equals w·z1·z2/(2·(z2 − z1)²). -/
theorem gap_offset_sensitivity_to_second_current (p1 p2 v w a z1 z2 : ℝ) (hp1 : 0 < p1) (hp2 : 0 < p2) (hv : 0 < v) (hw : 0 < w)
    (ha : 0 < a) (hne : v / √p2 - v / √p1 ≠ 0) (hne1 : 2 * (z2 - z1) ^ 2 ≠ 0)
    (ez1 : z1 = v / √p1) (ez2 : z2 = v / √p2) :
    p2 * deriv (fun p2 ↦ w * (v / √p1) / (v / √p2 - v / √p1) - a) p2 = w * z1 * z2 / (2 * (z2 - z1) ^ 2) := by
  subst ez2 ez1
  have hder : HasDerivAt (fun p2 ↦ w * (v / √p1) / (v / √p2 - v / √p1) - a) _ p2 :=
    ((hasDerivAt_const _ (w * (v / √p1))).fun_div (((hasDerivAt_const _ v).fun_div ((hasDerivAt_id' _).sqrt (by positivity)) (by positivity)).sub_const (v / √p1)) hne).sub_const a
  rw [hder.deriv]
  field_simp
  rw [Real.sq_sqrt (by positivity)]
  ring

end SensitivityOfHoleMobilityAndGap
